import Mathlib

/-!
# Short-time water uptake of a rectangular block through six faces

A dry block of thickness hh, length LL and width WW absorbs water by Fick's law with constant diffusivity Dd, all six faces held at saturation. By time t, an independent face absorbs as much as a saturated layer of depth dd = 2√(Dd·t/π). Put u = √t, x = 2·dd/hh, p = hh/LL and q = hh/WW. At short times the fractional uptake is approximated by the cubic Ps, whose coefficients of x, x², x³ are As, −Bs, Cs. The volume fraction of a surface layer of depth dd (with 2·dd below every edge length) is skin; slope0 is its derivative with respect to u at u = 0. Finally, kPs is the slope against x of the least-squares line through the origin, fitted to Ps uniformly over [0, X]; its formula is taken as given.
-/

open Real

namespace ShortTimeWaterUptakeOfA

/-- The approximate uptake 1 − (1 − x)(1 − p·x)(1 − q·x) expands to As·x − Bs·x² + Cs·x³, with As = 1 + p + q, Bs = p + q + p·q and Cs = p·q. -/
theorem uptake_cubic_expansion (x p q As Bs Cs Ps : ℝ) (hx : 0 < x) (hp : 0 < p) (hq : 0 < q) (eAs : As = 1 + p + q)
    (eBs : Bs = p + q + p * q) (eCs : Cs = p * q)
    (ePs : Ps = 1 - (1 - x) * (1 - p * x) * (1 - q * x)) :
    Ps = As * x - Bs * x ^ 2 + Cs * x ^ 3 := by
  subst ePs eCs eBs eAs
  ring

/-- The volume fraction of a surface layer of depth dd equals 1 − (1 − x)(1 − p·x)(1 − q·x), with x = 2·dd/hh, p = hh/LL and q = hh/WW. -/
theorem skin_fraction_eq_uptake_cubic (hh LL WW dd skin : ℝ) (hhh : 0 < hh) (hLL : 0 < LL) (hWW : 0 < WW) (hdd : 0 < dd)
    (eskin : skin = 1 - (hh - 2 * dd) * (LL - 2 * dd) * (WW - 2 * dd) / (hh * LL * WW)) :
    skin = 1 - (1 - 2 * dd / hh) * (1 - hh / LL * (2 * dd / hh)) * (1 - hh / WW * (2 * dd / hh)) := by
  subst eskin
  field_simp

/-- The total surface area of the block, divided by the area of its two LL × WW faces, is 1 + hh/LL + hh/WW. -/
theorem total_area_over_large_face_area (hh LL WW : ℝ) (hhh : 0 < hh) (hLL : 0 < LL) (hWW : 0 < WW) :
    2 * (LL * WW + hh * LL + hh * WW) / (2 * LL * WW) = 1 + hh / LL + hh / WW := by
  field_simp
  ring

/-- For a layer of depth 2√(Dd/π)·u, the derivative of the layer's volume fraction with respect to u = √t at u = 0 is (4/hh)·√(Dd/π)·(1 + hh/LL + hh/WW). -/
theorem initial_slope_of_skin_fraction (Dd hh LL WW slope0 : ℝ) (hDd : 0 < Dd) (hhh : 0 < hh) (hLL : 0 < LL) (hWW : 0 < WW)
    (eslope0 : slope0 = deriv (fun u ↦ 1 - (hh - 2 * (2 * √(Dd / π) * u)) * (LL - 2 * (2 * √(Dd / π) * u)) * (WW - 2 * (2 * √(Dd / π) * u)) / (hh * LL * WW)) 0) :
    slope0 = 4 / hh * √(Dd / π) * (1 + hh / LL + hh / WW) := by
  subst eslope0
  have hder : HasDerivAt (fun u ↦ 1 - (hh - 2 * (2 * √(Dd / π) * u)) * (LL - 2 * (2 * √(Dd / π) * u)) * (WW - 2 * (2 * √(Dd / π) * u)) / (hh * LL * WW)) _ 0 :=
    (((((((hasDerivAt_id' _).const_mul (2 * √(Dd / π))).const_mul 2).const_sub hh).fun_mul ((((hasDerivAt_id' _).const_mul (2 * √(Dd / π))).const_mul 2).const_sub LL)).fun_mul ((((hasDerivAt_id' _).const_mul (2 * √(Dd / π))).const_mul 2).const_sub WW)).div_const (hh * LL * WW)).const_sub 1
  rw [hder.deriv]
  field_simp
  ring

/-- The fitted slope kPs = As − 3·Bs·X/4 + 3·Cs·X²/5, minus the infinite-plate value 1, equals (1 − 3X/4)(p + q) − (3X/4 − 3X²/5)·p·q. -/
theorem fitted_slope_minus_one_in_aspect_ratios (X p q As Bs Cs kPs : ℝ) (hX : 0 < X) (hp : 0 < p) (hq : 0 < q) (eAs : As = 1 + p + q)
    (eBs : Bs = p + q + p * q) (eCs : Cs = p * q)
    (ekPs : kPs = As - 3 * Bs * X / 4 + 3 * Cs * X ^ 2 / 5) :
    kPs - 1 = (1 - 3 * X / 4) * (p + q) - (3 * X / 4 - 3 * X ^ 2 / 5) * p * q := by
  subst ekPs eCs eBs eAs
  ring

/-- In terms of the aspect ratios, the combination As − 3·Bs/4 formed from the uptake cubic equals 1 + (p + q)/4 − 3·p·q/4. -/
theorem cubic_coefficient_combination_in_aspect_ratios (p q As Bs : ℝ) (hp : 0 < p) (hq : 0 < q) (eAs : As = 1 + p + q)
    (eBs : Bs = p + q + p * q) :
    As - 3 * Bs / 4 = 1 + (p + q) / 4 - 3 * p * q / 4 := by
  subst eBs eAs
  ring

end ShortTimeWaterUptakeOfA
